import Mathlib

/-!
# Electron current in an avalanching depletion layer with unequal ionisation coefficients

A reverse-biased p-n junction carries a steady, one-dimensional current through its depletion layer, where impact ionisation is the only process that creates or removes carriers. Electrons drift towards +x, away from the p-side edge at x = 0, and holes drift the opposite way. Per unit path an electron creates α pairs and a hole β = kα pairs, with k > 0 constant and k ≠ 1. The coordinate s is the integral of α from the p-side edge to the point considered, and S is its value over the whole layer. Both jn and jh are the electron current density at s divided by the total current density: jn when only electrons enter the layer (at the p-side edge), jh when only holes enter (at the n-side edge).
-/

open Real

namespace ElectronCurrentInAnAvalanchingDepletion

/-- For electron injection, the given exponential profile of the electron fraction jn satisfies the ionisation balance: its derivative with respect to s is jn + k(1 − jn). -/
theorem deriv_electron_fraction_electron_injection (s S k jn : ℝ) (hs : 0 < s) (hS : 0 < S) (hk : 0 < k) (hne : 1 - k ≠ 0)
    (ejn : jn = (exp ((1 - k) * (s - S)) - k) / (1 - k)) :
    deriv (fun s ↦ (exp ((1 - k) * (s - S)) - k) / (1 - k)) s = jn + k * (1 - jn) := by
  subst ejn
  have hder : HasDerivAt (fun s ↦ (exp ((1 - k) * (s - S)) - k) / (1 - k)) _ s :=
    ((((hasDerivAt_id' _).sub_const S).const_mul (1 - k)).exp.sub_const k).div_const (1 - k)
  rw [hder.deriv]
  field_simp
  ring

/-- For hole injection, the given exponential profile of the electron fraction jh satisfies the same balance: its derivative with respect to s is jh + k(1 − jh). -/
theorem deriv_electron_fraction_hole_injection (s k jh : ℝ) (hs : 0 < s) (hk : 0 < k) (hne : 1 - k ≠ 0)
    (ejh : jh = k * (exp ((1 - k) * s) - 1) / (1 - k)) :
    deriv (fun s ↦ k * (exp ((1 - k) * s) - 1) / (1 - k)) s = jh + k * (1 - jh) := by
  subst ejh
  have hder : HasDerivAt (fun s ↦ k * (exp ((1 - k) * s) - 1) / (1 - k)) _ s :=
    ((((hasDerivAt_id' _).const_mul (1 - k)).exp.sub_const 1).const_mul k).div_const (1 - k)
  rw [hder.deriv]
  field_simp
  ring

end ElectronCurrentInAnAvalanchingDepletion
